import Mathlib

/-!
# Matching conditions at a spherical void in a dielectric

A void in a dielectric such as β-Ga₂O₃ is modelled as an empty, uncharged sphere of radius r0 in an unbounded isotropic medium of relative permittivity es, under a uniform applied field E. With r the distance from the centre and th the angle from the applied field, the potentials are taken as

φ_in = −g·E·r·cos th,
φ_out = −E·[r + (g − 1)·r0³/r²]·cos th.

Here g, written gv in the second theorem, is the ratio of the field inside the void to E. At the surface these potentials give the radial fields g·E·cos th inside and (3 − 2g)·E·cos th outside, so continuity of the normal displacement reads es·(3 − 2g) = g. The theorems check the algebra of the two matching conditions at r = r0 for g = 3·es/(2·es + 1).
-/

open Real

namespace MatchingConditionsAtASphericalVoid

/-- For positive r0, th and es, and with g = 3·es/(2·es + 1), the outer and inner potentials, each divided by E, are equal at the void surface r = r0. -/
theorem potentials_agree_at_void_surface (r0 th es : ℝ) (hr0 : 0 < r0) (hth : 0 < th) (hes : 0 < es) :
    (-(r0 + (3 * es / (2 * es + 1) - 1) * r0 ^ 3 / r0 ^ 2)) * cos th = (-(3 * es / (2 * es + 1))) * r0 * cos th := by
  field_simp
  ring

/-- For positive relative permittivity es, the field enhancement factor gv = 3·es/(2·es + 1) satisfies es·(3 − 2·gv) = gv, the condition for continuity of the normal displacement at the void surface. -/
theorem enhancement_factor_satisfies_displacement_condition (es gv : ℝ) (hes : 0 < es) (egv : gv = 3 * es / (2 * es + 1)) :
    es * (3 - 2 * gv) = gv := by
  subst egv
  field_simp
  ring

end MatchingConditionsAtASphericalVoid
